import Mathlib

/-!
# Sense signal and layer limit of a vertical DRAM bitline

A vertical bitline contacts one storage cell in each of n layers. It is precharged to half the supply voltage v and floats; one cell, holding v or 0, is then connected. Capacitances are independent of voltage, charge is conserved, and the two nodes equalize completely. The storage capacitance is k, and the bitline capacitance is b + n·a, with fixed part b and contribution a per layer. The signal, the magnitude of the bitline's displacement from v/2, is sig = (v/2)·k/(k + b + n·a); S0s is its value at n = 0. The sense amplifier requires at least the signal t. The layer limit is Nst = (k·(v/(2·t) − 1) − b)/a, with layer numbers treated as real. The symbol d is the fraction by which the required signal lies below S0s.
-/

open Real

namespace SenseSignalAndLayerLimitOf

/-- When the number of layers equals the layer limit Nst, the signal equals the required signal t. -/
theorem signal_at_layer_limit_eq_required_signal (v k b a t Nst : ℝ) (hv : 0 < v) (hk : 0 < k) (hb : 0 < b) (ha : 0 < a) (ht : 0 < t)
    (hne : k + b + Nst * a ≠ 0) (eNst : Nst = (k * (v / (2 * t) - 1) - b) / a) :
    v / 2 * k / (k + b + Nst * a) = t := by
  subst eNst
  grind

/-- At zero layers, the derivative of the signal with respect to the number of layers is −S0s·a/(k + b). -/
theorem deriv_signal_layers_at_zero (v k b a S0s : ℝ) (hv : 0 < v) (hk : 0 < k) (hb : 0 < b) (ha : 0 < a)
    (hne : k + b + 0 * a ≠ 0) (eS0s : S0s = v / 2 * k / (k + b)) :
    deriv (fun n ↦ v / 2 * k / (k + b + n * a)) 0 = (-S0s) * a / (k + b) := by
  subst eS0s
  have hder : HasDerivAt (fun n ↦ v / 2 * k / (k + b + n * a)) _ 0 :=
    (hasDerivAt_const _ (v / 2 * k)).fun_div (((hasDerivAt_id' _).mul_const a).const_add (k + b)) (by positivity)
  rw [hder.deriv]
  field_simp
  ring

/-- At zero fixed bitline capacitance, the derivative of the signal with respect to that capacitance is −(v/2)·k/(k + n·a)². -/
theorem deriv_signal_fixed_capacitance_at_zero (v k a n : ℝ) (hv : 0 < v) (hk : 0 < k) (ha : 0 < a) (hn : 0 < n)
    (hne : k + 0 + n * a ≠ 0) :
    deriv (fun b ↦ v / 2 * k / (k + b + n * a)) 0 = (-(v / 2)) * k / (k + n * a) ^ 2 := by
  have hder : HasDerivAt (fun b ↦ v / 2 * k / (k + b + n * a)) _ 0 :=
    (hasDerivAt_const _ (v / 2 * k)).fun_div (((hasDerivAt_id' _).const_add k).add_const (n * a)) (by positivity)
  rw [hder.deriv]
  ring

/-- The layer limit equals k·v/(2·t·a), a term inversely proportional to the required signal, times the factor 1 − t/S0s. -/
theorem layer_limit_eq_inverse_signal_form (v k b a t Nst S0s : ℝ) (hv : 0 < v) (hk : 0 < k) (hb : 0 < b) (ha : 0 < a) (ht : 0 < t)
    (eNst : Nst = (k * (v / (2 * t) - 1) - b) / a) (eS0s : S0s = v / 2 * k / (k + b)) :
    Nst = k * v / (2 * t * a) * (1 - t / S0s) := by
  subst eS0s eNst
  field_simp
  ring

/-- With the required signal written as the zero-layer signal times 1 − d, the derivative of the layer limit with respect to d at d = 0 is (k + b)/a. -/
theorem deriv_layer_limit_signal_margin_at_zero (v k b a : ℝ) (hv : 0 < v) (hk : 0 < k) (hb : 0 < b) (ha : 0 < a)
    (hne : 2 * (v / 2 * k / (k + b) * (1 - 0)) ≠ 0) :
    deriv (fun d ↦ (k * (v / (2 * (v / 2 * k / (k + b) * (1 - d))) - 1) - b) / a) 0 = (k + b) / a := by
  have hder : HasDerivAt (fun d ↦ (k * (v / (2 * (v / 2 * k / (k + b) * (1 - d))) - 1) - b) / a) _ 0 :=
    (((((hasDerivAt_const _ v).fun_div ((((hasDerivAt_id' _).const_sub 1).const_mul (v / 2 * k / (k + b))).const_mul 2) (by positivity)).sub_const 1).const_mul k).sub_const b).div_const a
  rw [hder.deriv]
  field_simp
  ring

/-- The layer limit equals (k + b)/a times the relative excess of the supply voltage over the voltage 2·t·(1 + b/k). -/
theorem layer_limit_eq_relative_voltage_excess (v k b a t Nst : ℝ) (hv : 0 < v) (hk : 0 < k) (hb : 0 < b) (ha : 0 < a) (ht : 0 < t)
    (eNst : Nst = (k * (v / (2 * t) - 1) - b) / a) :
    Nst = (k + b) / a * (v / (2 * t * (1 + b / k)) - 1) := by
  subst eNst
  field_simp
  ring

/-- The derivative of the signal with respect to the number of layers is −2·a·sig²/(v·k), where sig is the signal at that number of layers. -/
theorem deriv_signal_layers_eq_signal_sq (v k b a n sig : ℝ) (hv : 0 < v) (hk : 0 < k) (hb : 0 < b) (ha : 0 < a) (hn : 0 < n)
    (esig : sig = v / 2 * k / (k + b + n * a)) :
    deriv (fun n ↦ v / 2 * k / (k + b + n * a)) n = (-2) * a * sig ^ 2 / (v * k) := by
  subst esig
  have hder : HasDerivAt (fun n ↦ v / 2 * k / (k + b + n * a)) _ n :=
    (hasDerivAt_const _ (v / 2 * k)).fun_div (((hasDerivAt_id' _).mul_const a).const_add (k + b)) (by positivity)
  rw [hder.deriv]
  field_simp
  ring

/-- The supply voltage times the derivative of the layer limit with respect to it equals k·v/(2·t·a). -/
theorem supply_voltage_mul_deriv_layer_limit (v k b a t : ℝ) (hv : 0 < v) (hk : 0 < k) (hb : 0 < b) (ha : 0 < a) (ht : 0 < t) :
    v * deriv (fun v ↦ (k * (v / (2 * t) - 1) - b) / a) v = k * v / (2 * t * a) := by
  have hder : HasDerivAt (fun v ↦ (k * (v / (2 * t) - 1) - b) / a) _ v :=
    (((((hasDerivAt_id' _).div_const (2 * t)).sub_const 1).const_mul k).sub_const b).div_const a
  rw [hder.deriv]
  ring

/-- The required signal times the derivative of the layer limit with respect to it equals −k·v/(2·t·a). -/
theorem required_signal_mul_deriv_layer_limit (v k b a t : ℝ) (hv : 0 < v) (hk : 0 < k) (hb : 0 < b) (ha : 0 < a) (ht : 0 < t) :
    t * deriv (fun t ↦ (k * (v / (2 * t) - 1) - b) / a) t = (-k) * v / (2 * t * a) := by
  have hder : HasDerivAt (fun t ↦ (k * (v / (2 * t) - 1) - b) / a) _ t :=
    (((((hasDerivAt_const _ v).fun_div ((hasDerivAt_id' _).const_mul 2) (by positivity)).sub_const 1).const_mul k).sub_const b).div_const a
  rw [hder.deriv]
  field_simp
  ring

/-- The storage capacitance times the derivative of the layer limit with respect to it equals k·(v/(2·t) − 1)/a. -/
theorem storage_capacitance_mul_deriv_layer_limit (v k b a t : ℝ) (hv : 0 < v) (hk : 0 < k) (hb : 0 < b) (ha : 0 < a) (ht : 0 < t) :
    k * deriv (fun k ↦ (k * (v / (2 * t) - 1) - b) / a) k = k * (v / (2 * t) - 1) / a := by
  have hder : HasDerivAt (fun k ↦ (k * (v / (2 * t) - 1) - b) / a) _ k :=
    (((hasDerivAt_id' _).mul_const (v / (2 * t) - 1)).sub_const b).div_const a
  rw [hder.deriv]
  ring

/-- The fixed bitline capacitance times the derivative of the layer limit with respect to it equals −b/a. -/
theorem fixed_capacitance_mul_deriv_layer_limit (v k b a t : ℝ) (hv : 0 < v) (hk : 0 < k) (hb : 0 < b) (ha : 0 < a) (ht : 0 < t) :
    b * deriv (fun b ↦ (k * (v / (2 * t) - 1) - b) / a) b = (-b) / a := by
  have hder : HasDerivAt (fun b ↦ (k * (v / (2 * t) - 1) - b) / a) _ b :=
    ((hasDerivAt_id' _).const_sub (k * (v / (2 * t) - 1))).div_const a
  rw [hder.deriv]
  ring

/-- The capacitance per layer times the derivative of the layer limit with respect to it equals the negative of the layer limit. -/
theorem layer_capacitance_mul_deriv_layer_limit (v k b a t Nst : ℝ) (hv : 0 < v) (hk : 0 < k) (hb : 0 < b) (ha : 0 < a) (ht : 0 < t)
    (eNst : Nst = (k * (v / (2 * t) - 1) - b) / a) :
    a * deriv (fun a ↦ (k * (v / (2 * t) - 1) - b) / a) a = -Nst := by
  subst eNst
  have hder : HasDerivAt (fun a ↦ (k * (v / (2 * t) - 1) - b) / a) _ a :=
    (hasDerivAt_const _ (k * (v / (2 * t) - 1) - b)).fun_div (hasDerivAt_id' _) (by positivity)
  rw [hder.deriv]
  field_simp
  ring

end SenseSignalAndLayerLimitOf
